import Mathlib

/-!
# Boron diffusion in oxide under steam with a mobile boron–hydroxyl complex

Dilute boron in a homogeneous oxide under steam is either bound (diffusivity Db) or in a complex with one hydroxyl (diffusivity Dc); Del = Dc − Db. The free hydroxyl concentration fq is constant, and Kq is the association constant. Per atom, complexes form at rate al = Kq·fq·be and break at rate be; Ga = al + be, and th = al/Ga is the equilibrium complex fraction. De is the effective diffusivity, Dp its value at steam pressure p. Since fq is proportional to √p, Kq·fq = √(p/ps), with ps the pressure at which th = 1/2. Pr is the probability that a complexed atom is in a complex a time u later. VarU is the variance of the time spent in complexes during an anneal of duration t, started in equilibrium. The displacement is taken to have variance 2·De·t and fourth cumulant 12·Del²·VarU.
-/

open Real

namespace BoronDiffusionInOxideUnderSteam

/-- With the equilibrium complex fraction written through the rates as Kq·fq·be/(Kq·fq·be + be), Db plus this fraction times Dc − Db equals (Db + Kq·fq·Dc)/(1 + Kq·fq). -/
theorem effective_diffusivity_from_complex_fraction (Db Dc be Kq fq : ℝ) (hDb : 0 < Db) (hDc : 0 < Dc) (hbe : 0 < be) (hKq : 0 < Kq)
    (hfq : 0 < fq) :
    Db + Kq * fq * be / (Kq * fq * be + be) * (Dc - Db) = (Db + Kq * fq * Dc) / (1 + Kq * fq) := by
  field_simp
  ring

/-- For the effective diffusivity Dp = (Db + √(p/ps)·Dc)/(1 + √(p/ps)), the steam pressure p times the derivative dDp/dp equals the enhancement Dp − Db divided by 2(1 + √(p/ps)). -/
theorem pressure_derivative_of_effective_diffusivity (Db Dc p ps Dp : ℝ) (hDb : 0 < Db) (hDc : 0 < Dc) (hp : 0 < p) (hps : 0 < ps)
    (eDp : Dp = (Db + √(p / ps) * Dc) / (1 + √(p / ps))) :
    p * deriv (fun p ↦ (Db + √(p / ps) * Dc) / (1 + √(p / ps))) p = (Dp - Db) / (2 * (1 + √(p / ps))) := by
  subst eDp
  have hder : HasDerivAt (fun p ↦ (Db + √(p / ps) * Dc) / (1 + √(p / ps))) _ p :=
    (((((hasDerivAt_id' _).div_const ps).sqrt (by positivity)).mul_const Dc).const_add Db).fun_div ((((hasDerivAt_id' _).div_const ps).sqrt (by positivity)).const_add 1) (by positivity)
  rw [hder.deriv]
  grind

/-- The probability Pr = th + (1 − th)·exp(−Ga·u) of being in a complex satisfies the rate equation dPr/du = al·(1 − Pr) − be·Pr for u > 0. -/
theorem complex_probability_satisfies_rate_equation (al be u Ga th Pr : ℝ) (hal : 0 < al) (hbe : 0 < be) (hu : 0 < u) (eGa : Ga = al + be)
    (eth : th = al / Ga) (ePr : Pr = th + (1 - th) * exp ((-Ga) * u)) :
    deriv (fun u ↦ al / (al + be) + (1 - al / (al + be)) * exp ((-(al + be)) * u)) u = al * (1 - Pr) - be * Pr := by
  subst ePr eth eGa
  have hder : HasDerivAt (fun u ↦ al / (al + be) + (1 - al / (al + be)) * exp ((-(al + be)) * u)) _ u :=
    (((hasDerivAt_id' _).const_mul (-(al + be))).exp.const_mul (1 - al / (al + be))).const_add (al / (al + be))
  rw [hder.deriv]
  field_simp
  ring

/-- Given VarU = 2·th·(1 − th)·[t/Ga − (1 − exp(−Ga·t))/Ga²], the excess kurtosis of the displacement, 12·Del²·VarU/(2·De·t)², equals 6·th·(1 − th)·(Del/De)²·[1/(Ga·t) − (1 − exp(−Ga·t))/(Ga·t)²]. -/
theorem excess_kurtosis_from_variance_of_time_in_complex (Db Dc al be t Del Ga th De VarU : ℝ) (hDb : 0 < Db) (hDc : 0 < Dc) (hal : 0 < al)
    (hbe : 0 < be) (ht : 0 < t) (hne : (2 * De * t) ^ 2 ≠ 0) (hne1 : De ≠ 0)
    (eDel : Del = Dc - Db) (eGa : Ga = al + be) (eth : th = al / Ga)
    (eDe : De = Db + th * Del)
    (eVarU : VarU = 2 * th * (1 - th) * (t / Ga - (1 - exp ((-Ga) * t)) / Ga ^ 2)) :
    12 * Del ^ 2 * VarU / (2 * De * t) ^ 2 = 6 * th * (1 - th) * (Del / De) ^ 2 * (1 / (Ga * t) - (1 - exp ((-Ga) * t)) / (Ga * t) ^ 2) := by
  subst eVarU eDe eth eGa eDel
  field_simp
  ring

end BoronDiffusionInOxideUnderSteam
